import Mathlib

/-!
# Frumkin model of Pb underpotential deposition on Ag(111): half-height points and symmetry of the grand potential

Pb is deposited on identical sites of Ag(111), with fractional coverage θ and mean-field lateral interaction g (gg in the theorems; negative for attraction). Equilibrium holds at every electrode potential E, at fixed Pb²⁺ activity. The grand potential per mole of sites, in units of RT, is φ = θ ln θ + (1 − θ) ln(1 − θ) + gθ²/2 − xθ. Here x = −zF(E − E₀)/(RT), z is the number of electrons per atom, and E₀ is the potential of half coverage at g = 0. The variable yy is y = 2θ − 1, and log is the natural logarithm. For g > −4, a linear potential sweep gives a current peak whose half-height points lie at y = ±yₕ, with yₕ² = (4 + g)/(8 + g) = ep/(4 + ep), where ep = 4 + g.
-/

open Real

namespace FrumkinModelOfPbUnderpotentialDeposition

/-- For ep = 4 + g > 0, the derivative of yₕ² = ep/(4 + ep) with respect to ep is 4/(4 + ep)². -/
theorem deriv_half_height_y_squared (ep : ℝ) (hep : 0 < ep) :
    deriv (fun ep ↦ ep / (4 + ep)) ep = 4 / (4 + ep) ^ 2 := by
  have hder : HasDerivAt (fun ep ↦ ep / (4 + ep)) _ ep :=
    (hasDerivAt_id' _).fun_div ((hasDerivAt_id' _).const_add 4) (by positivity)
  rw [hder.deriv]
  ring

/-- At x = g/2, for any interaction g and for y > 0, the grand potential φ takes the same value at θ = (1 + y)/2 and at θ = (1 − y)/2. -/
theorem grand_potential_even_in_y_at_x_eq_half_g (yy gg : ℝ) (hyy : 0 < yy) :
    (1 + yy) / 2 * log ((1 + yy) / 2) + (1 - (1 + yy) / 2) * log (1 - (1 + yy) / 2) + gg * ((1 + yy) / 2) ^ 2 / 2 - gg * ((1 + yy) / 2) / 2 = (1 - yy) / 2 * log ((1 - yy) / 2) + (1 - (1 - yy) / 2) * log (1 - (1 - yy) / 2) + gg * ((1 - yy) / 2) ^ 2 / 2 - gg * ((1 - yy) / 2) / 2 := by
  ring

end FrumkinModelOfPbUnderpotentialDeposition
